import Mathlib

/-!
# Temperature sensitivity of the gas-blocked length in a vapour chamber

In a vapour chamber, n moles of ideal, insoluble, non-condensable gas block the condenser end over the length L = nR·tcold/(AΔ). Here R is the gas constant, A the vapour core's cross-section, tcold the blocked part's uniform temperature, thot the vapour temperature, and Δ = p(thot) − p(tcold), with p the saturation pressure. The premises are uniform total pressure, a sharp front, pure saturated vapour in the active part and a wet wick in the blocked part.

For an ideal vapour with negligible liquid volume and constant molar latent heat Λ, p(T) = C·exp(−q/T), where q = Λ/R and C is constant. Thus sv = exp(−q/thot) and sg = exp(−q/tcold) are the two saturation pressures divided by C, and blk = tcold/(sv − sg) is L divided by nR/(AC). With n and A fixed, blk and L have the same logarithmic derivatives.
-/

open Real

namespace TemperatureSensitivityOfTheGasBlocked

/-- At fixed end temperature tcold, the derivative of the blocked length with respect to the vapour temperature thot, divided by that length, is −q·sv/(thot²·(sv − sg)). This is minus the slope of the saturation curve at thot divided by the pressure difference Δ. -/
theorem log_derivative_of_blocked_length_in_vapour_temperature (tcold thot q sg sv blk : ℝ) (htcold : 0 < tcold) (hthot : 0 < thot) (hq : 0 < q)
    (hne : sv - sg ≠ 0) (hne1 : blk ≠ 0) (hne2 : exp ((-q) / thot) - exp ((-q) / tcold) ≠ 0)
    (hne3 : thot ^ 2 * (sv - sg) ≠ 0) (esg : sg = exp ((-q) / tcold))
    (esv : sv = exp ((-q) / thot)) (eblk : blk = tcold / (sv - sg)) :
    deriv (fun thot ↦ tcold / (exp ((-q) / thot) - exp ((-q) / tcold))) thot / blk = (-q) * sv / (thot ^ 2 * (sv - sg)) := by
  subst eblk esv esg
  have hder : HasDerivAt (fun thot ↦ tcold / (exp ((-q) / thot) - exp ((-q) / tcold))) _ thot :=
    (hasDerivAt_const _ tcold).fun_div (((hasDerivAt_const _ (-q)).fun_div (hasDerivAt_id' _) (by positivity)).exp.sub_const (exp ((-q) / tcold))) hne2
  rw [hder.deriv]
  field_simp
  ring

/-- At fixed vapour temperature thot, the derivative of the blocked length with respect to the end temperature tcold, divided by that length, is 1/tcold + q·sg/(tcold²·(sv − sg)). The first term is the thermal expansion of the gas, and the second is the slope of the saturation curve at tcold divided by the pressure difference Δ. -/
theorem log_derivative_of_blocked_length_in_end_temperature (tcold thot q sg sv blk : ℝ) (htcold : 0 < tcold) (hthot : 0 < thot) (hq : 0 < q)
    (hne : sv - sg ≠ 0) (hne1 : blk ≠ 0) (hne2 : exp ((-q) / thot) - exp ((-q) / tcold) ≠ 0)
    (hne3 : tcold ^ 2 * (sv - sg) ≠ 0) (esg : sg = exp ((-q) / tcold))
    (esv : sv = exp ((-q) / thot)) (eblk : blk = tcold / (sv - sg)) :
    deriv (fun tcold ↦ tcold / (exp ((-q) / thot) - exp ((-q) / tcold))) tcold / blk = 1 / tcold + q * sg / (tcold ^ 2 * (sv - sg)) := by
  subst eblk esv esg
  have hder : HasDerivAt (fun tcold ↦ tcold / (exp ((-q) / thot) - exp ((-q) / tcold))) _ tcold :=
    (hasDerivAt_id' _).fun_div (((hasDerivAt_const _ (-q)).fun_div (hasDerivAt_id' _) (by positivity)).exp.const_sub (exp ((-q) / thot))) hne2
  rw [hder.deriv]
  grind

end TemperatureSensitivityOfTheGasBlocked
